import Mathlib

/-!
# Thermal noise and regeneration in a DRAM sense latch

A DRAM sense latch joins two bitlines, each with capacitance Cc to ground; th is the thermal energy kT. Each bitline is precharged through a resistance Rp, with an equalizer of resistance Rq between them. A resistance R carries white current noise of one-sided density 4·th/R; noise of density S on a capacitance C with restoring conductance g gives the stationary voltage variance S/(4gC). A storage capacitance Cx then shares its charge with bitline 1 through a resistive switch. Finally, linear cross-coupled inverters of transconductance gₘ amplify the voltage difference. With x = gₘt/Cc the time in regeneration time constants, the noiseless bitline voltages p1, p2 (measured from the precharge level, in units of bitline 1's initial voltage) obey dp1/dx = −p2, dp2/dx = −p1. The ratio of signal to decision noise depends on Cc through the factor √Cc/(Cc + Cx).
-/

open Real

namespace ThermalNoiseAndRegenerationInA

/-- With noise density S = 8·th/Rp + 16·th/Rq and conductance g = 1/Rp + 2/Rq, the expression S/(4·g·Cc) for the variance of the bitline voltage difference equals 2·th/Cc, whatever the two positive resistances. -/
theorem precharge_difference_variance_with_equalizer (Cc th Rp Rq : ℝ) (hCc : 0 < Cc) (hth : 0 < th) (hRp : 0 < Rp) (hRq : 0 < Rq) :
    (8 * th / Rp + 16 * th / Rq) / (4 * (1 / Rp + 2 / Rq) * Cc) = 2 * th / Cc := by
  field_simp
  ring

/-- The expression for the variance of bitline 1 after charge sharing simplifies to th/Cc. It combines the variance th·(Cc + Cx) of the total charge with the variance of the voltage across the switch, which is th divided by the series capacitance Cc·Cx/(Cc + Cx). -/
theorem bitline_variance_after_charge_sharing (Cc Cx th : ℝ) (hCc : 0 < Cc) (hCx : 0 < Cx) (hth : 0 < th) :
    (th * (Cc + Cx) + Cx ^ 2 * th / (Cc * Cx / (Cc + Cx))) / (Cc + Cx) ^ 2 = th / Cc := by
  field_simp

/-- For x > 0, the voltages p1 = cosh x and p2 = −sinh x satisfy the noiseless latch equation of bitline 1, dp1/dx = −p2. -/
theorem cosh_satisfies_first_latch_equation (x p2 : ℝ) (hx : 0 < x) (ep2 : p2 = -sinh x) :
    deriv (fun x ↦ cosh x) x = -p2 := by
  subst ep2
  have hder : HasDerivAt (fun x ↦ cosh x) _ x :=
    (hasDerivAt_id' _).cosh
  rw [hder.deriv]
  ring

/-- For x > 0, the voltages p1 = cosh x and p2 = −sinh x satisfy the noiseless latch equation of bitline 2, dp2/dx = −p1. -/
theorem neg_sinh_satisfies_second_latch_equation (x p1 : ℝ) (hx : 0 < x) (ep1 : p1 = cosh x) :
    deriv (fun x ↦ -sinh x) x = -p1 := by
  subst ep1
  have hder : HasDerivAt (fun x ↦ -sinh x) _ x :=
    (hasDerivAt_id' _).sinh.fun_neg
  rw [hder.deriv]
  ring

/-- The logarithm of the signal-to-noise factor √Cc/(Cc + Cx) has the derivative (Cx − Cc)/(2·Cc·(Cc + Cx)) with respect to the bitline capacitance Cc, at fixed storage capacitance Cx. -/
theorem log_derivative_of_signal_to_noise_factor (Cc Cx : ℝ) (hCc : 0 < Cc) (hCx : 0 < Cx) :
    deriv (fun Cc ↦ log (√Cc / (Cc + Cx))) Cc = (Cx - Cc) / (2 * Cc * (Cc + Cx)) := by
  have hder : HasDerivAt (fun Cc ↦ log (√Cc / (Cc + Cx))) _ Cc :=
    (((hasDerivAt_id' _).sqrt (by positivity)).fun_div ((hasDerivAt_id' _).add_const Cx) (by positivity)).log (by positivity)
  rw [hder.deriv]
  field_simp
  rw [Real.sq_sqrt (by positivity)]
  ring

end ThermalNoiseAndRegenerationInA
